import Mathlib

/-!
# Observed order and Richardson extrapolation of a junction depth from three meshes

A diffusion simulation gives a junction depth on uniform meshes of spacing h₁, r·h₁ and r²·h₁. The fine, medium and coarse depths are g1, g2 and g3, and rr is the ratio r. With R = (g3 − g2)/(g2 − g1), the observed order for R > 0 is p = ln R / ln r. The Richardson-extrapolated depth is f_E = g1 − (g2 − g1)²/(g3 − 2·g2 + g1).

In the first theorem the depth at spacing h is taken to be f* + aa·h² + bb·h⁴, where f* is the limit as h → 0, and X stands for h₁². The function differentiated there is then the residual f_E − f* divided by h₁². The other two theorems vary the medium-mesh depth g2 at fixed g1 and g3, as a reading error in g2 would.
-/

open Real

namespace ObservedOrderAndRichardsonExtrapolationOf

/-- For positive aa, bb and rr with rr ≠ 1, the scaled residual (f_E − f*)/h₁², as a function of X = h₁², has the derivative bb·rr⁴ at X = 0. -/
theorem scaled_extrapolation_residual_slope_at_zero_spacing (aa bb rr : ℝ) (haa : 0 < aa) (hbb : 0 < bb) (hrr : 0 < rr)
    (hne : aa * (rr ^ 4 - 2 * rr ^ 2 + 1) + bb * 0 * (rr ^ 8 - 2 * rr ^ 4 + 1) ≠ 0) :
    deriv (fun X ↦ aa + bb * X - (aa * (rr ^ 2 - 1) + bb * X * (rr ^ 4 - 1)) ^ 2 / (aa * (rr ^ 4 - 2 * rr ^ 2 + 1) + bb * X * (rr ^ 8 - 2 * rr ^ 4 + 1))) 0 = bb * rr ^ 4 := by
  have hder : HasDerivAt (fun X ↦ aa + bb * X - (aa * (rr ^ 2 - 1) + bb * X * (rr ^ 4 - 1)) ^ 2 / (aa * (rr ^ 4 - 2 * rr ^ 2 + 1) + bb * X * (rr ^ 8 - 2 * rr ^ 4 + 1))) _ 0 :=
    (((hasDerivAt_id' _).const_mul bb).const_add aa).fun_sub ((((((hasDerivAt_id' _).const_mul bb).mul_const (rr ^ 4 - 1)).const_add (aa * (rr ^ 2 - 1))).fun_pow 2).fun_div ((((hasDerivAt_id' _).const_mul bb).mul_const (rr ^ 8 - 2 * rr ^ 4 + 1)).const_add (aa * (rr ^ 4 - 2 * rr ^ 2 + 1))) (by positivity))
  rw [hder.deriv]
  grind

/-- For positive depths with g2 ≠ g1 and g3 ≠ g2, the derivative of ln |R| with respect to the medium-mesh depth g2 is −(1 + 1/R)/(g2 − g1). -/
theorem log_difference_ratio_sensitivity_to_medium_depth (g1 g2 g3 : ℝ) (hg1 : 0 < g1) (hg2 : 0 < g2) (hg3 : 0 < g3) (hne : g2 - g1 ≠ 0)
    (hne1 : g3 - g2 ≠ 0) :
    deriv (fun g2 ↦ log ((g3 - g2) / (g2 - g1))) g2 = (-(1 + (g2 - g1) / (g3 - g2))) / (g2 - g1) := by
  have hder : HasDerivAt (fun g2 ↦ log ((g3 - g2) / (g2 - g1))) _ g2 :=
    (((hasDerivAt_id' _).const_sub g3).fun_div ((hasDerivAt_id' _).sub_const g1) hne).log (by positivity)
  rw [hder.deriv]
  field_simp
  ring

/-- For positive depths with g2 ≠ g1 and R ≠ 1, the derivative of the extrapolated depth f_E with respect to the medium-mesh depth g2 is −2R/(R − 1)². -/
theorem extrapolated_depth_sensitivity_to_medium_depth (g1 g2 g3 : ℝ) (hg1 : 0 < g1) (hg2 : 0 < g2) (hg3 : 0 < g3) (hne : g3 - 2 * g2 + g1 ≠ 0)
    (hne1 : ((g3 - g2) / (g2 - g1) - 1) ^ 2 ≠ 0) (hne2 : g2 - g1 ≠ 0) :
    deriv (fun g2 ↦ g1 - (g2 - g1) ^ 2 / (g3 - 2 * g2 + g1)) g2 = (-2) * ((g3 - g2) / (g2 - g1)) / ((g3 - g2) / (g2 - g1) - 1) ^ 2 := by
  have hder : HasDerivAt (fun g2 ↦ g1 - (g2 - g1) ^ 2 / (g3 - 2 * g2 + g1)) _ g2 :=
    ((((hasDerivAt_id' _).sub_const g1).fun_pow 2).fun_div ((((hasDerivAt_id' _).const_mul 2).const_sub g3).add_const g1) hne).const_sub g1
  rw [hder.deriv]
  field_simp
  ring

end ObservedOrderAndRichardsonExtrapolationOf
